import Mathlib

/-!
# Current and transconductance of a transistor fin with series resistance

A silicon n-channel fin works in its linear regime, with a series resistance split equally between source and drain. The threshold voltage is constant. The channel law is I = b·v·(d − I·R)/(1 + t·v), where I is the current and R the total series resistance.

Here d is the drain voltage and v is the gate voltage minus the threshold voltage minus d/2, both applied voltages being measured from the outer source terminal. b is the gain factor and t the mobility attenuation of the channel. R is either the constant r or the gate-dependent sum r + s/v, with s a constant coefficient. Is is the current for R = r, and Iv the current for R = r + s/v. The transconductance is the derivative of the current with respect to the gate voltage at fixed d, which equals the derivative with respect to v.
-/

open Real

namespace CurrentAndTransconductanceOfATransistor

/-- For a constant series resistance, the explicit expression for the current satisfies the channel law, in which the current itself lowers the voltage across the channel. -/
theorem current_satisfies_channel_law (v b d t r Is : ℝ) (hv : 0 < v) (hb : 0 < b) (hd : 0 < d) (ht : 0 < t) (hr : 0 < r)
    (eIs : Is = b * d * v / (1 + (t + b * r) * v)) :
    b * v * (d - Is * r) / (1 + t * v) = Is := by
  subst eIs
  field_simp
  ring

/-- For a constant series resistance, the transconductance is b·d divided by the square of the denominator in the current. -/
theorem transconductance_constant_resistance (v b d t r : ℝ) (hv : 0 < v) (hb : 0 < b) (hd : 0 < d) (ht : 0 < t) (hr : 0 < r) :
    deriv (fun v ↦ b * d * v / (1 + (t + b * r) * v)) v = b * d / (1 + (t + b * r) * v) ^ 2 := by
  have hder : HasDerivAt (fun v ↦ b * d * v / (1 + (t + b * r) * v)) _ v :=
    ((hasDerivAt_id' _).const_mul (b * d)).fun_div (((hasDerivAt_id' _).const_mul (t + b * r)).const_add 1) (by positivity)
  rw [hder.deriv]
  ring

/-- When the series resistance is r + s/v, its gate-dependent part adds the constant term b·s to the denominator of the current. -/
theorem current_gate_dependent_resistance (v b d t r s Iv : ℝ) (hv : 0 < v) (hb : 0 < b) (hd : 0 < d) (ht : 0 < t) (hr : 0 < r)
    (hs : 0 < s) (eIv : Iv = b * d * v / (1 + (t + b * (r + s / v)) * v)) :
    Iv = b * d * v / (1 + b * s + (t + b * r) * v) := by
  subst eIv
  field_simp
  ring

/-- When the series resistance is r + s/v and varies with the gate voltage, the transconductance is b·d·(1 + b·s) divided by the square of 1 + b·s + (t + b·r)·v. -/
theorem transconductance_gate_dependent_resistance (v b d t r s : ℝ) (hv : 0 < v) (hb : 0 < b) (hd : 0 < d) (ht : 0 < t) (hr : 0 < r)
    (hs : 0 < s) :
    deriv (fun v ↦ b * d * v / (1 + (t + b * (r + s / v)) * v)) v = b * d * (1 + b * s) / (1 + b * s + (t + b * r) * v) ^ 2 := by
  have hder : HasDerivAt (fun v ↦ b * d * v / (1 + (t + b * (r + s / v)) * v)) _ v :=
    ((hasDerivAt_id' _).const_mul (b * d)).fun_div (((((((hasDerivAt_const _ s).fun_div (hasDerivAt_id' _) (by positivity)).const_add r).const_mul b).const_add t).fun_mul (hasDerivAt_id' _)).const_add 1) (by positivity)
  rw [hder.deriv]
  field_simp
  ring

end CurrentAndTransconductanceOfATransistor
